import Mathlib

/-!
# Circular polarisation of valley absorption in a gapped Dirac model

A WSe₂ monolayer absorbs circularly polarised light near the centre of the valley τ = +1. Each spin channel is described by a two-band Dirac model with gap Δ > 0 and velocity v, without electron–hole interaction and with spin conserved. At distance k from the valley centre, the vertical transition energy is E = √(Δ² + (2ħvk)²). The symbol x is the ratio Δ/E. For light with field proportional to (x̂ ± iŷ)e^(−iωt), where x̂ and ŷ are unit vectors in the plane, the squared coupling is m_e²v²(1 ± x)², with m_e the electron mass. The circular polarisation η of the absorption is the difference of the two squared couplings (upper sign minus lower sign) divided by their sum. The common factor m_e²v² cancels in η and is omitted.
-/

open Real

namespace CircularPolarisationOfValleyAbsorptionIn

/-- For squared couplings proportional to (1 + x)² and (1 − x)², the difference divided by the sum, which is the circular polarisation η, equals 2x/(1 + x²). -/
theorem circular_polarisation_eq_of_gap_ratio (x : ℝ) (hx : 0 < x) (hne : (1 + x) ^ 2 + (1 - x) ^ 2 ≠ 0) :
    ((1 + x) ^ 2 - (1 - x) ^ 2) / ((1 + x) ^ 2 + (1 - x) ^ 2) = 2 * x / (1 + x ^ 2) := by
  field_simp
  ring

/-- The difference between 1 and the circular polarisation η = 2x/(1 + x²) equals (1 − x)²/(1 + x²). -/
theorem one_sub_circular_polarisation_eq (x : ℝ) (hx : 0 < x) :
    1 - 2 * x / (1 + x ^ 2) = (1 - x) ^ 2 / (1 + x ^ 2) := by
  field_simp
  ring

end CircularPolarisationOfValleyAbsorptionIn
